import Mathlib

/-!
# Effective dipole charge of a recoiling two-body atom

A lepton of mass m1 and charge −e is bound to a nucleus of mass m2 and charge zz·e. Both are spinless, nonrelativistic point charges, coupled to the transverse vector potential A in the dipole approximation, with ħ = c = 1. Mt = m1 + m2 is the total mass, mus = m1·m2/Mt the reduced mass, xs = m1/m2 the mass ratio, al the fine-structure constant and Ks the photon frequency cutoff. Vectors are represented by one component: p1 and p2 are the lepton and nuclear momenta, PP the total momentum, pp the relative momentum, r the lepton's position relative to the nucleus; PP, pp and r are taken positive. With g = 1/m1 + zz/m2, the internal motion has effective charge −q·e, where q = mus·g. Electric dipole rates are η = mus³·g²/m1 times their values for an infinitely heavy nucleus.
-/

open Real

namespace EffectiveDipoleChargeOfARecoiling

/-- With p1 = (m1/Mt)·PP + pp and p2 = (m2/Mt)·PP − pp, the kinetic energy of the two particles is the centre-of-mass part PP²/(2·Mt) plus the internal part pp²/(2·mus). -/
theorem kinetic_energy_separates (m1 m2 PP pp Mt mus p1 p2 : ℝ) (hm1 : 0 < m1) (hm2 : 0 < m2) (hPP : 0 < PP)
    (hpp : 0 < pp) (eMt : Mt = m1 + m2) (emus : mus = m1 * m2 / Mt)
    (ep1 : p1 = m1 / Mt * PP + pp) (ep2 : p2 = m2 / Mt * PP - pp) :
    p1 ^ 2 / (2 * m1) + p2 ^ 2 / (2 * m2) = PP ^ 2 / (2 * Mt) + pp ^ 2 / (2 * mus) := by
  subst ep2 ep1 emus eMt
  field_simp
  ring

/-- The combination p1/m1 − zz·p2/m2, which multiplies e·A in the dipole coupling, equals g·pp − (zz − 1)·PP/Mt in terms of the relative and total momenta. -/
theorem field_coupling_in_relative_and_total_momentum (m1 m2 zz PP pp Mt p1 p2 : ℝ) (hm1 : 0 < m1) (hm2 : 0 < m2) (hzz : 0 < zz) (hPP : 0 < PP)
    (hpp : 0 < pp) (eMt : Mt = m1 + m2) (ep1 : p1 = m1 / Mt * PP + pp)
    (ep2 : p2 = m2 / Mt * PP - pp) :
    p1 / m1 - zz * p2 / m2 = (1 / m1 + zz / m2) * pp - (zz - 1) * PP / Mt := by
  subst ep2 ep1 eMt
  field_simp
  ring

/-- The effective charge number q = mus·g equals 1 + (zz − 1)·m1/Mt. -/
theorem effective_charge_formula (m1 m2 zz Mt mus : ℝ) (hm1 : 0 < m1) (hm2 : 0 < m2) (hzz : 0 < zz) (eMt : Mt = m1 + m2)
    (emus : mus = m1 * m2 / Mt) :
    mus * (1 / m1 + zz / m2) = 1 + (zz - 1) * m1 / Mt := by
  subst emus eMt
  field_simp
  ring

/-- With the lepton at (m2/Mt)·r and the nucleus at −(m1/Mt)·r from the centre of mass, the electric dipole moment in units of e is −q·r, where q = 1 + (zz − 1)·m1/Mt. -/
theorem dipole_moment_has_effective_charge (m1 m2 zz r Mt : ℝ) (hm1 : 0 < m1) (hm2 : 0 < m2) (hzz : 0 < zz) (hr : 0 < r)
    (eMt : Mt = m1 + m2) :
    (-(m2 / Mt)) * r + zz * ((-m1) / Mt) * r = (-(1 + (zz - 1) * m1 / Mt)) * r := by
  subst eMt
  field_simp
  ring

/-- For a lepton mass m1 = xs·m2, the rate factor η = mus³·g²/m1 equals (1 + zz·xs)²/(1 + xs)³. -/
theorem rate_factor_in_terms_of_mass_ratio (m2 zz xs : ℝ) (hm2 : 0 < m2) (hzz : 0 < zz) (hxs : 0 < xs) :
    (xs * m2 * m2 / (xs * m2 + m2)) ^ 3 * (1 / (xs * m2) + zz / m2) ^ 2 / (xs * m2) = (1 + zz * xs) ^ 2 / (1 + xs) ^ 3 := by
  field_simp
  ring

/-- The derivative of the rate factor (1 + zz·xs)²/(1 + xs)³ with respect to the mass ratio xs is 2·zz − 3 at xs = 0. -/
theorem rate_factor_slope_at_zero_mass_ratio (zz : ℝ) (hzz : 0 < zz) (hne : (1 + 0) ^ 3 ≠ 0) :
    deriv (fun xs ↦ (1 + zz * xs) ^ 2 / (1 + xs) ^ 3) 0 = 2 * zz - 3 := by
  have hder : HasDerivAt (fun xs ↦ (1 + zz * xs) ^ 2 / (1 + xs) ^ 3) _ 0 :=
    ((((hasDerivAt_id' _).const_mul zz).const_add 1).fun_pow 2).fun_div (((hasDerivAt_id' _).const_add 1).fun_pow 3) (by positivity)
  rw [hder.deriv]
  ring

/-- The derivative of the kinetic energy pp²/(2·m1) with respect to the lepton mass m1, multiplied by the mass shift 4·al·Ks/(3π), equals −2·al·Ks·pp²/(3π·m1²). -/
theorem kinetic_energy_change_under_lepton_mass_shift (m1 pp Ks al : ℝ) (hm1 : 0 < m1) (hpp : 0 < pp) (hKs : 0 < Ks) (hal : 0 < al) :
    deriv (fun m1 ↦ pp ^ 2 / (2 * m1)) m1 * 4 * al * Ks / (3 * π) = (-2) * al * Ks * pp ^ 2 / (3 * π * m1 ^ 2) := by
  have hder : HasDerivAt (fun m1 ↦ pp ^ 2 / (2 * m1)) _ m1 :=
    (hasDerivAt_const _ (pp ^ 2)).fun_div ((hasDerivAt_id' _).const_mul 2) (by positivity)
  rw [hder.deriv]
  ring

end EffectiveDipoleChargeOfARecoiling
